import Mathlib

/-!
# Response of the secondary-electron gate current to the multiplication parameters

In a memory cell with a reverse-biased drain-substrate junction, each channel electron makes on average x holes, each hole makes y secondary electrons, and each secondary makes z further holes. Each secondary is injected into the gate stack with probability P. The means do not depend on current, and y, z and P are the same in every generation. For yz < 1, summing the generations gives the steady-state gate current from secondaries, I_G = P·I_D·f, where I_D is the channel current before multiplication and f = xy/(1 − yz) is the number of secondaries per channel electron. The theorems take this formula for f as a premise, with x, y, z positive and all denominators nonzero. One parameter changes at a time, with P and I_D fixed, so ratios of f are ratios of gate currents. The symbol k is a positive factor multiplying y.
-/

open Real

namespace ResponseOfTheSecondaryElectronGate

/-- Doubling x, the number of holes per channel electron, doubles the gate current. -/
theorem doubling_holes_per_channel_electron_doubles_gate_current (x y z f : ℝ) (hx : 0 < x) (hy : 0 < y) (hz : 0 < z) (hne : 1 - y * z ≠ 0) (hne1 : f ≠ 0)
    (ef : f = x * y / (1 - y * z)) :
    2 * x * y / (1 - y * z) / f = 2 := by
  subst ef
  field_simp

/-- Doubling z, the number of holes per secondary, multiplies the gate current by (1 − yz)/(1 − 2yz). -/
theorem gate_current_ratio_on_doubling_holes_per_secondary (x y z f : ℝ) (hx : 0 < x) (hy : 0 < y) (hz : 0 < z) (hne : 1 - y * z ≠ 0) (hne1 : f ≠ 0)
    (hne2 : 1 - y * (2 * z) ≠ 0) (hne3 : 1 - 2 * y * z ≠ 0) (ef : f = x * y / (1 - y * z)) :
    x * y / (1 - y * (2 * z)) / f = (1 - y * z) / (1 - 2 * y * z) := by
  subst ef
  field_simp

/-- Doubling z changes the gate current by the relative amount yz/(1 − 2yz). -/
theorem relative_gate_current_change_on_doubling_holes_per_secondary (x y z f : ℝ) (hx : 0 < x) (hy : 0 < y) (hz : 0 < z) (hne : 1 - y * z ≠ 0) (hne1 : f ≠ 0)
    (hne2 : 1 - y * (2 * z) ≠ 0) (hne3 : 1 - 2 * y * z ≠ 0) (ef : f = x * y / (1 - y * z)) :
    x * y / (1 - y * (2 * z)) / f - 1 = y * z / (1 - 2 * y * z) := by
  subst ef
  grind

/-- Setting the number of holes per secondary to zero multiplies the gate current by 1 − yz, where z is the original value. -/
theorem gate_current_ratio_when_secondaries_make_no_holes (x y z f : ℝ) (hx : 0 < x) (hy : 0 < y) (hz : 0 < z) (hne : 1 - y * z ≠ 0) (hne1 : f ≠ 0)
    (hne2 : 1 - y * 0 ≠ 0) (ef : f = x * y / (1 - y * z)) :
    x * y / (1 - y * 0) / f = 1 - y * z := by
  subst ef
  field_simp
  ring

/-- Multiplying y, the number of secondaries per hole, by k multiplies the gate current by k(1 − yz)/(1 − kyz). -/
theorem gate_current_ratio_on_scaling_secondaries_per_hole (x y z k f : ℝ) (hx : 0 < x) (hy : 0 < y) (hz : 0 < z) (hk : 0 < k) (hne : 1 - y * z ≠ 0)
    (hne1 : f ≠ 0) (hne2 : 1 - k * y * z ≠ 0) (ef : f = x * y / (1 - y * z)) :
    x * (k * y) / (1 - k * y * z) / f = k * (1 - y * z) / (1 - k * y * z) := by
  subst ef
  field_simp

/-- When y is multiplied by k, the new gate current differs from k times the old one by the relative amount (k − 1)yz/(1 − kyz). -/
theorem deviation_from_proportionality_on_scaling_secondaries_per_hole (x y z k f : ℝ) (hx : 0 < x) (hy : 0 < y) (hz : 0 < z) (hk : 0 < k) (hne : 1 - y * z ≠ 0)
    (hne1 : k * f ≠ 0) (hne2 : 1 - k * y * z ≠ 0) (ef : f = x * y / (1 - y * z)) :
    x * (k * y) / (1 - k * y * z) / (k * f) - 1 = (k - 1) * y * z / (1 - k * y * z) := by
  subst ef
  field_simp
  ring

end ResponseOfTheSecondaryElectronGate
